import Mathlib

/-!
# Surface composition and steady removal in cyclic etching of a binary compound

A compound of elements A and B (such as InAs) with bulk A fraction cc is etched in cycles. Counts are mean atom numbers per unit area. An altered surface layer holds MM atoms, with A fraction yy before a cycle and ynext after it. In each cycle its A and B atoms leave with fixed probabilities p_A and p_B; aa = p_A·MM and bb = p_B·MM. The Rr = aa·yy + bb·(1−yy) removed atoms are replaced by equally many of bulk composition, which mix into the layer, so ynext = ((MM−aa)·yy + cc·Rr)/MM. There is no other exchange. Further, KK = (1−cc)·aa + cc·bb, lam = 1 − KK/MM, and ys = cc·bb/KK is the layer's steady A fraction. MM, aa, bb, cc and yy are assumed positive, and KK nonzero wherever ys occurs.
-/

open Real

namespace SurfaceCompositionAndSteadyRemovalIn

/-- Given the balance of A atoms, the B atoms that remain in the layer plus those taken in from the bulk number MM·(1 − ynext). -/
theorem b_atom_balance_follows_from_a_atom_balance (MM aa bb cc yy Rr ynext : ℝ) (hMM : 0 < MM) (haa : 0 < aa) (hbb : 0 < bb) (hcc : 0 < cc)
    (hyy : 0 < yy) (eRr : Rr = aa * yy + bb * (1 - yy))
    (eynext : ynext = ((MM - aa) * yy + cc * Rr) / MM) :
    (MM - bb) * (1 - yy) + (1 - cc) * Rr = MM * (1 - ynext) := by
  subst eynext eRr
  field_simp
  ring

/-- In one cycle the number of A atoms in the layer changes by cc·bb·(1 − yy), the B atoms replaced by A, minus (1 − cc)·aa·yy, the A atoms replaced by B. -/
theorem change_of_a_content_per_cycle (MM aa bb cc yy Rr ynext : ℝ) (hMM : 0 < MM) (haa : 0 < aa) (hbb : 0 < bb) (hcc : 0 < cc)
    (hyy : 0 < yy) (eRr : Rr = aa * yy + bb * (1 - yy))
    (eynext : ynext = ((MM - aa) * yy + cc * Rr) / MM) :
    MM * (ynext - yy) = cc * bb * (1 - yy) - (1 - cc) * aa * yy := by
  subst eynext eRr
  field_simp
  ring

/-- The A fraction of the layer after a cycle is lam times the fraction before it, plus the constant cc·bb/MM. -/
theorem layer_fraction_obeys_linear_recursion (MM aa bb cc yy KK lam Rr ynext : ℝ) (hMM : 0 < MM) (haa : 0 < aa) (hbb : 0 < bb)
    (hcc : 0 < cc) (hyy : 0 < yy) (eKK : KK = (1 - cc) * aa + cc * bb)
    (elam : lam = 1 - KK / MM) (eRr : Rr = aa * yy + bb * (1 - yy))
    (eynext : ynext = ((MM - aa) * yy + cc * Rr) / MM) :
    ynext = lam * yy + cc * bb / MM := by
  subst eynext eRr elam eKK
  field_simp
  ring

/-- The derivative of the layer's A fraction after a cycle with respect to its A fraction yy before the cycle equals lam. -/
theorem derivative_of_cycle_map_eq_lam (MM aa bb cc yy KK lam : ℝ) (hMM : 0 < MM) (haa : 0 < aa) (hbb : 0 < bb) (hcc : 0 < cc)
    (hyy : 0 < yy) (eKK : KK = (1 - cc) * aa + cc * bb) (elam : lam = 1 - KK / MM) :
    deriv (fun yy ↦ ((MM - aa) * yy + cc * (aa * yy + bb * (1 - yy))) / MM) yy = lam := by
  subst elam eKK
  have hder : HasDerivAt (fun yy ↦ ((MM - aa) * yy + cc * (aa * yy + bb * (1 - yy))) / MM) _ yy :=
    (((hasDerivAt_id' _).const_mul (MM - aa)).fun_add ((((hasDerivAt_id' _).const_mul aa).fun_add (((hasDerivAt_id' _).const_sub 1).const_mul bb)).const_mul cc)).div_const MM
  rw [hder.deriv]
  field_simp
  ring

/-- A layer that starts a cycle with A fraction ys = cc·bb/KK has the same A fraction after removal and refill. -/
theorem steady_fraction_is_fixed_point (MM aa bb cc KK ys : ℝ) (hMM : 0 < MM) (haa : 0 < aa) (hbb : 0 < bb) (hcc : 0 < cc)
    (hne : KK ≠ 0) (eKK : KK = (1 - cc) * aa + cc * bb) (eys : ys = cc * bb / KK) :
    ((MM - aa) * ys + cc * (aa * ys + bb * (1 - ys))) / MM = ys := by
  subst eys eKK
  grind

/-- The steady B fraction of the layer, 1 − ys, equals (1 − cc)·aa/KK. -/
theorem steady_b_fraction_of_layer (aa bb cc KK ys : ℝ) (haa : 0 < aa) (hbb : 0 < bb) (hcc : 0 < cc) (hne : KK ≠ 0)
    (eKK : KK = (1 - cc) * aa + cc * bb) (eys : ys = cc * bb / KK) :
    1 - ys = (1 - cc) * aa / KK := by
  subst eys eKK
  field_simp
  ring

/-- One cycle multiplies the deviation of the layer's A fraction from its steady value ys by lam. -/
theorem deviation_multiplied_by_lam_per_cycle (MM aa bb cc yy KK lam Rr ynext ys : ℝ) (hMM : 0 < MM) (haa : 0 < aa) (hbb : 0 < bb)
    (hcc : 0 < cc) (hyy : 0 < yy) (hne : KK ≠ 0) (eKK : KK = (1 - cc) * aa + cc * bb)
    (elam : lam = 1 - KK / MM) (eRr : Rr = aa * yy + bb * (1 - yy))
    (eynext : ynext = ((MM - aa) * yy + cc * Rr) / MM) (eys : ys = cc * bb / KK) :
    ynext - ys = lam * (yy - ys) := by
  subst eys eynext eRr elam eKK
  grind

/-- The steady A fraction of the layer minus the bulk A fraction equals cc·(1 − cc)·(bb − aa)/KK. -/
theorem steady_fraction_minus_bulk_fraction (aa bb cc KK ys : ℝ) (haa : 0 < aa) (hbb : 0 < bb) (hcc : 0 < cc) (hne : KK ≠ 0)
    (eKK : KK = (1 - cc) * aa + cc * bb) (eys : ys = cc * bb / KK) :
    ys - cc = cc * (1 - cc) * (bb - aa) / KK := by
  subst eys eKK
  field_simp
  ring

/-- The number of A atoms removed in a cycle, minus the stoichiometric share cc·Rr, equals KK times the deviation of the layer's A fraction from ys. -/
theorem excess_a_removal_proportional_to_deviation (aa bb cc yy KK Rr ys : ℝ) (haa : 0 < aa) (hbb : 0 < bb) (hcc : 0 < cc) (hyy : 0 < yy)
    (hne : KK ≠ 0) (eKK : KK = (1 - cc) * aa + cc * bb) (eRr : Rr = aa * yy + bb * (1 - yy))
    (eys : ys = cc * bb / KK) :
    aa * yy - cc * Rr = KK * (yy - ys) := by
  subst eys eRr eKK
  grind

/-- In a cycle that starts from the steady composition ys, the A fraction of the removed material equals the bulk fraction cc, provided the total removal is nonzero. -/
theorem steady_removal_is_stoichiometric (aa bb cc KK ys : ℝ) (haa : 0 < aa) (hbb : 0 < bb) (hcc : 0 < cc) (hne : KK ≠ 0)
    (hne1 : aa * ys + bb * (1 - ys) ≠ 0) (eKK : KK = (1 - cc) * aa + cc * bb)
    (eys : ys = cc * bb / KK) :
    aa * ys / (aa * ys + bb * (1 - ys)) = cc := by
  subst eys eKK
  grind

/-- The number of A atoms removed in a cycle, minus the stoichiometric share cc·Rr, equals the layer's net loss of A atoms in that cycle, MM·(yy − ynext). -/
theorem excess_a_removal_equals_loss_from_layer (MM aa bb cc yy Rr ynext : ℝ) (hMM : 0 < MM) (haa : 0 < aa) (hbb : 0 < bb) (hcc : 0 < cc)
    (hyy : 0 < yy) (eRr : Rr = aa * yy + bb * (1 - yy))
    (eynext : ynext = ((MM - aa) * yy + cc * Rr) / MM) :
    aa * yy - cc * Rr = MM * (yy - ynext) := by
  subst eynext eRr
  field_simp
  ring

/-- At the steady composition ys, one cycle removes a total of aa·bb/KK atoms per unit area. -/
theorem steady_removal_per_cycle (aa bb cc KK ys : ℝ) (haa : 0 < aa) (hbb : 0 < bb) (hcc : 0 < cc) (hne : KK ≠ 0)
    (eKK : KK = (1 - cc) * aa + cc * bb) (eys : ys = cc * bb / KK) :
    aa * ys + bb * (1 - ys) = aa * bb / KK := by
  subst eys eKK
  grind

end SurfaceCompositionAndSteadyRemovalIn
